import Mathlib

/-!
# Index change and added loss at a π phase shift in a silicon pin phase shifter

Light of vacuum wavelength lam crosses the core of a silicon pin diode, where forward bias adds carriers uniformly. The carriers are independent Drude carriers whose scattering times are unaffected by injection and much longer than the inverse angular frequency of the light. The permittivity change is small. Here q is the elementary charge, cc the vacuum speed of light, ep the vacuum permittivity and nb the real refractive index of the unbiased core. For a single kind of carrier, N1 is the added density and m the effective mass. With both kinds present, N1 and P1 are the added electron and hole densities, m1 and m2 their effective masses, and u1 and u2 their mobilities. The increase of the intensity absorption coefficient is alS, and dnS is the magnitude of the index change. The length giving a phase shift of magnitude π is lam/(2·dnS).
-/

open Real

namespace IndexChangeAndAddedLossAt

/-- For one kind of carrier, the magnitude of the high-frequency Drude index change, written with the angular frequency 2π·cc/lam, equals its form in terms of the vacuum wavelength. -/
theorem drude_index_change_in_terms_of_wavelength (m q N1 nb ep cc lam : ℝ) (hm : 0 < m) (hq : 0 < q) (hN1 : 0 < N1) (hnb : 0 < nb)
    (hep : 0 < ep) (hcc : 0 < cc) (hlam : 0 < lam) :
    N1 * q ^ 2 / (2 * ep * m * nb * (2 * π * cc / lam) ^ 2) = q ^ 2 * lam ^ 2 * N1 / (8 * π ^ 2 * cc ^ 2 * ep * nb * m) := by
  field_simp
  ring

/-- Given the Drude expressions for alS and dnS, the added attenuation exponent over the length for a π phase shift equals the optical period lam/cc times a mean scattering rate. The mean runs over electrons and holes, each weighted by added density divided by effective mass. -/
theorem added_loss_at_pi_shift_eq_period_mul_mean_scattering_rate (q N1 P1 nb ep cc lam m1 m2 u1 u2 alS dnS : ℝ) (hq : 0 < q) (hN1 : 0 < N1) (hP1 : 0 < P1)
    (hnb : 0 < nb) (hep : 0 < ep) (hcc : 0 < cc) (hlam : 0 < lam) (hm1 : 0 < m1)
    (hm2 : 0 < m2) (hu1 : 0 < u1) (hu2 : 0 < u2)
    (ealS : alS = q ^ 3 * lam ^ 2 / (4 * π ^ 2 * cc ^ 3 * ep * nb) * (N1 / (m1 ^ 2 * u1) + P1 / (m2 ^ 2 * u2)))
    (ednS : dnS = q ^ 2 * lam ^ 2 / (8 * π ^ 2 * cc ^ 2 * ep * nb) * (N1 / m1 + P1 / m2)) :
    alS * lam / (2 * dnS) = lam / cc * (N1 * q / (m1 ^ 2 * u1) + P1 * q / (m2 ^ 2 * u2)) / (N1 / m1 + P1 / m2) := by
  subst ednS ealS
  field_simp
  ring

end IndexChangeAndAddedLossAt
